import Mathlib

/-!
# Dissociative sticking on a vibrating surface atom: Gaussian exponents and recoil energy

A molecule strikes a surface atom. Its dissociative sticking probability is an error function of its normal energy E, centred at the barrier eb; for width w0, the slope is proportional to exp(−(E − eb)²/w0²). The atom's outward displacement q, frozen during the collision and Gaussian with zero mean and standard deviation sg, lowers the barrier by bs·q.

In the displacement average, y is E − eb and w0 is the rigid-lattice width. In the average over a Maxwell gas flux, y is E itself, w0 is the width of the displacement-averaged curve, and ts is Boltzmann's constant times the gas temperature.

For recoil, the atom is free. The molecule has mass ma and normal speed va towards the surface; the atom has mass mb and outward velocity vs. All variables in the theorems are assumed positive.
-/

open Real

namespace DissociativeStickingOnAVibratingSurface

/-- The negated exponent of the sticking slope times the displacement distribution, (y + bs·q)²/w0² + q²/(2·sg²), equals a multiple of (q + 2·bs·sg²·y/W²)² plus y²/W². Here W² = w0² + 2·bs²·sg², and the multiplier is W²/(2·sg²·w0²). -/
theorem displacement_average_exponent_complete_square (y q bs sg w0 : ℝ) (hy : 0 < y) (hq : 0 < q) (hbs : 0 < bs) (hsg : 0 < sg) (hw0 : 0 < w0) :
    (y + bs * q) ^ 2 / w0 ^ 2 + q ^ 2 / (2 * sg ^ 2) = (w0 ^ 2 + 2 * bs ^ 2 * sg ^ 2) / (2 * sg ^ 2 * w0 ^ 2) * (q + 2 * bs * sg ^ 2 * y / (w0 ^ 2 + 2 * bs ^ 2 * sg ^ 2)) ^ 2 + y ^ 2 / (w0 ^ 2 + 2 * bs ^ 2 * sg ^ 2) := by
  field_simp
  ring

/-- The negated exponent of the sticking slope times the Boltzmann factor, (y − eb)²/w0² + y/ts, equals (y − E*)²/w0² with E* = eb − w0²/(2·ts), plus the energy-independent term eb/ts − w0²/(4·ts²). -/
theorem thermal_average_exponent_complete_square (y w0 eb ts : ℝ) (hy : 0 < y) (hw0 : 0 < w0) (heb : 0 < eb) (hts : 0 < ts) :
    (y - eb) ^ 2 / w0 ^ 2 + y / ts = (y - eb + w0 ^ 2 / (2 * ts)) ^ 2 / w0 ^ 2 + eb / ts - w0 ^ 2 / (4 * ts ^ 2) := by
  field_simp
  ring

/-- The kinetic energy of molecule and surface atom along the normal is the sum of the centre-of-mass energy, with total momentum mb·vs − ma·va, and the relative energy, with reduced mass ma·mb/(ma + mb) and closing speed va + vs. -/
theorem kinetic_energy_eq_centre_of_mass_plus_relative (ma mb va vs : ℝ) (hma : 0 < ma) (hmb : 0 < mb) (hva : 0 < va) (hvs : 0 < vs) :
    ma * va ^ 2 / 2 + mb * vs ^ 2 / 2 = (mb * vs - ma * va) ^ 2 / (2 * (ma + mb)) + ma * mb / (ma + mb) * (va + vs) ^ 2 / 2 := by
  field_simp
  ring

end DissociativeStickingOnAVibratingSurface
